import Mathlib

/-!
# Scattering by a small inclusion in a host with an Urbach absorption edge

A small nonmagnetic dielectric sphere in a host scatters light elastically as an induced dipole. Host absorption is neglected in the scattering itself and enters as attenuation along the light path.

For the scattering, f is the field amplitude at the sphere, p the dipole amplitude, n the refractive index of the host, w the angular frequency, r the sphere radius, es the vacuum permittivity and cs the vacuum speed of light. With ε the relative permittivity of the sphere, b = |(ε − n²)/(ε + 2n²)|.

For the detected signal, x is the photon energy, g the reference energy of the Urbach edge and u the Urbach energy. The number t is the power absorption coefficient at x = g times the total path length in the host, inward plus outward. The signal is proportional to x⁴ exp(−t exp((x − g)/u)), with a prefactor independent of x.
-/

open Real

namespace ScatteringByASmallInclusionIn

/-- The time-averaged power per solid angle that the induced dipole radiates perpendicular to its axis, divided by the incident irradiance, equals k⁴r⁶b², where k = n w/cs is the wavenumber in the host. -/
theorem dipole_differential_cross_section_perpendicular_to_axis (f n w r b es cs p : ℝ) (hf : 0 < f) (hn : 0 < n) (hw : 0 < w) (hr : 0 < r) (hb : 0 < b)
    (hes : 0 < es) (hcs : 0 < cs) (ep : p = 4 * π * es * n ^ 2 * r ^ 3 * b * f) :
    n * w ^ 4 * p ^ 2 / (32 * π ^ 2 * es * cs ^ 3) / (n * es * cs * f ^ 2 / 2) = (n * w / cs) ^ 4 * r ^ 6 * b ^ 2 := by
  subst ep
  field_simp
  ring

/-- The derivative of the logarithm of the signal, written without its constant prefactor, with respect to the photon energy x is 4/x minus t exp((x − g)/u)/u. The first term comes from the scattering and the second from the host absorption. -/
theorem deriv_log_signal_wrt_photon_energy (x g u t : ℝ) (hx : 0 < x) (hg : 0 < g) (hu : 0 < u) (ht : 0 < t) :
    deriv (fun x ↦ 4 * log x - t * exp ((x - g) / u)) x = 4 / x - t * exp ((x - g) / u) / u := by
  have hder : HasDerivAt (fun x ↦ 4 * log x - t * exp ((x - g) / u)) _ x :=
    (((hasDerivAt_id' _).log (by positivity)).const_mul 4).fun_sub ((((hasDerivAt_id' _).sub_const g).div_const u).exp.const_mul t)
  rw [hder.deriv]
  ring

end ScatteringByASmallInclusionIn
